import Mathlib

/-!
# Modified Dirac equation for an electron bound to a finite nucleus: three algebraic steps

An electron moves in the potential energy v of a uniformly charged sphere of charge number Z. Lengths are in a₀/Z, energies ε in Z² hartree; z = Zα. T and W are expectation values of p²/2 and σ·p v σ·p. The low-order form of normalised elimination of the small component has energy (vb + T + z²W/4)/(1 + z²T/2), with vb the mean potential energy. A normalised s function ∝ exp(−lam·r) has T = lam²/2 and W = lam²·vb.

For s states, g is the large radial component and h the r-derivative of φ, the small component being z σ·p φ/2. With w = ε − v, they obey g′ = (1 + z²w/2)h and (r²h)′ = −2r²wg. gA, hA, wA and gB, hB, wB are two solutions' values at radius r. om is the oscillator frequency inside the nucleus. The theorems assume all variables positive, although an attractive potential has negative vb.
-/

open Real

namespace ModifiedDiracEquationForAnElectron

/-- For positive lam, vb and z, the low-order energy quotient with T = lam²/2 and W = lam²·vb equals vb + lam²/(2 + z²·lam²/2). -/
theorem low_order_energy_of_exponential_function (lam vb z : ℝ) (hlam : 0 < lam) (hvb : 0 < vb) (hz : 0 < z) :
    (vb + lam ^ 2 / 2 + z ^ 2 * lam ^ 2 * vb / 4) / (1 + z ^ 2 * lam ^ 2 / 4) = vb + lam ^ 2 / (2 + z ^ 2 * lam ^ 2 / 2) := by
  field_simp
  ring

/-- For positive values of the variables, the product-rule terms of [r²(gA·hB − gB·hA)]′, with the derivatives replaced by the right-hand sides of the radial equations, add up to −2(wB − wA)·r²·(gA·gB + z²·hA·hB/4). -/
theorem radial_wronskian_derivative_terms_combine (r gA gB hA hB wA wB z : ℝ) (hr : 0 < r) (hgA : 0 < gA) (hgB : 0 < gB) (hhA : 0 < hA)
    (hhB : 0 < hB) (hwA : 0 < wA) (hwB : 0 < wB) (hz : 0 < z) :
    r ^ 2 * ((1 + z ^ 2 * wA / 2) * hA * hB - (1 + z ^ 2 * wB / 2) * hB * hA) + gA * ((-2) * r ^ 2 * wB * gB) - gB * ((-2) * r ^ 2 * wA * gA) = (-2) * (wB - wA) * r ^ 2 * (gA * gB + z ^ 2 * hA * hB / 4) := by
  ring

/-- With the oscillator ground-state values ε = 3·om/2, T = 3·om/4 and W = 15·om²/8, measured from the well bottom, the coefficient W/4 − εT/2 of z² in the low-order energy correction equals −3·om²/32. -/
theorem oscillator_relativistic_correction_coefficient (om : ℝ) (hom : 0 < om) :
    15 * om ^ 2 / 8 / 4 - 3 * om / 2 * (3 * om / 4) / 2 = (-3) * om ^ 2 / 32 := by
  ring

end ModifiedDiracEquationForAnElectron
